import Mathlib

/-!
# Averaging weight of the average density approximation in a two-dimensional electron gas

The average density approximation evaluates the energy per electron at a density averaged with a weight. Model a silicon inversion layer as a zero-thickness, zero-temperature electron gas with exchange only, density n, gs equally filled spin-valley species, interaction Ls/r and Fermi wavenumber kS = √(4πn/gs). At wavenumber q its exchange kernel is f0S·F, with f0S = −4·Ls/(gs·kS). If the Fourier-transformed weight w depends only on x = q/(2·kS), also written z, reproducing this kernel requires the weight equation 2x·w·dw/dx = 4w − w² − 3F. The values of two weights at x are wa and wb; Fv is F there. An assumed model takes F to be FM = (1+3s+4s²/3)/(1+s)³ and w to be wM = 1/(1+s), where s = q·lS and lS = 8/(3π·kS) is the averaging length. Since s is proportional to x, s·d/ds = x·d/dx.
-/

open Real

namespace AveragingWeightOfTheAverageDensity

/-- For positive x, wa, wb and Fv, the slopes dw/dx that the weight equation assigns to the weight values wa and wb differ by (3·Fv/(wa·wb) − 1)·(wa − wb)/(2x). -/
theorem weight_equation_slope_difference (x wa wb Fv : ℝ) (hx : 0 < x) (hwa : 0 < wa) (hwb : 0 < wb) (hFv : 0 < Fv) :
    (4 * wa - wa ^ 2 - 3 * Fv) / (2 * x * wa) - (4 * wb - wb ^ 2 - 3 * Fv) / (2 * x * wb) = (3 * Fv / (wa * wb) - 1) * (wa - wb) / (2 * x) := by
  field_simp
  ring

/-- For s > 0, the model weight wM = 1/(1+s) satisfies the weight equation in the variable s with the model kernel FM: 2s·wM·dwM/ds = 4·wM − wM² − 3·FM. -/
theorem model_weight_solves_weight_equation (s FM wM : ℝ) (hs : 0 < s) (eFM : FM = (1 + 3 * s + 4 * s ^ 2 / 3) / (1 + s) ^ 3)
    (ewM : wM = 1 / (1 + s)) :
    2 * s * wM * deriv (fun s ↦ 1 / (1 + s)) s = 4 * wM - wM ^ 2 - 3 * FM := by
  subst ewM eFM
  have hder : HasDerivAt (fun s ↦ 1 / (1 + s)) _ s :=
    (hasDerivAt_const _ 1).fun_div ((hasDerivAt_id' _).const_add 1) (by positivity)
  rw [hder.deriv]
  field_simp
  ring

/-- With the averaging length lS = 8/(3π·kS), the expression f0S·4/(3q·lS), which is the model kernel's leading term at large q, equals the assumed short-wave form −2π·Ls/(gs·q). -/
theorem averaging_length_matches_kernel_tail (q n Ls gs kS f0S lS : ℝ) (hq : 0 < q) (hn : 0 < n) (hLs : 0 < Ls) (hgs : 0 < gs)
    (ekS : kS = √(4 * π * n / gs)) (ef0S : f0S = (-4) * Ls / (gs * kS))
    (elS : lS = 8 / (3 * π * kS)) :
    f0S * 4 / (3 * q * lS) = (-2) * π * Ls / (gs * q) := by
  subst elS ef0S ekS
  field_simp
  ring

/-- The model weight 1/(1 + 2·kS·lS·z), with kS = √(4πn/gs) and lS = 8/(3π·kS), has derivative −16/(3π) with respect to z = q/(2·kS) at z = 0, for any positive density n and degeneracy gs. -/
theorem model_weight_slope_at_zero_wavenumber (n gs : ℝ) (hn : 0 < n) (hgs : 0 < gs)
    (hne : 1 + 2 * √(4 * π * n / gs) * (8 / (3 * π * √(4 * π * n / gs))) * 0 ≠ 0) :
    deriv (fun z ↦ 1 / (1 + 2 * √(4 * π * n / gs) * (8 / (3 * π * √(4 * π * n / gs))) * z)) 0 = (-16) / (3 * π) := by
  have hder : HasDerivAt (fun z ↦ 1 / (1 + 2 * √(4 * π * n / gs) * (8 / (3 * π * √(4 * π * n / gs))) * z)) _ 0 :=
    (hasDerivAt_const _ 1).fun_div (((hasDerivAt_id' _).const_mul (2 * √(4 * π * n / gs) * (8 / (3 * π * √(4 * π * n / gs))))).const_add 1) (by positivity)
  rw [hder.deriv]
  field_simp
  ring

end AveragingWeightOfTheAverageDensity
